import Mathlib

/-!
# Phonon cooling of hot electrons in a diffusive wire

A uniform wire of length L and constant conductivity σ carries a current at fixed voltage V. Its electrons have a local temperature Te and obey the Wiedemann-Franz law with Lorenz number L₀. Thermoelectric heat is left out. The end contacts and the phonons are at zero temperature, and the phonons remove the power ΣTe⁵ per volume.

With u = x/L the position along the wire and Θ = V/√L₀, the scaled squared temperature z = (Te/Θ)² obeys d²z/du² = −2 + ka·z^(5/2), where ka = 2ΣL²Θ³/(σL₀). zm is the value of z at the midpoint of a symmetric profile.

The angle ph gives the position through u = (1 − cos ph)/2. The auxiliary function h, used for the first-order effect of the phonons on the average temperature, satisfies d²h/du² = −1/√(u(1 − u)) and vanishes at both ends.
-/

open Real

namespace PhononCoolingOfHotElectronsIn

/-- For h = [π/2 − (π/2 − ph)·cos ph − sin ph]/2, the derivative with respect to ph, divided by du/dph = sin ph/2, is π/2 − ph. This is the slope dh/du at positions where sin ph is not zero. -/
theorem auxiliary_function_slope_along_wire (ph : ℝ) (hph : 0 < ph) (hne : sin ph / 2 ≠ 0) :
    deriv (fun ph ↦ (π / 2 - (π / 2 - ph) * cos ph - sin ph) / 2) ph / (sin ph / 2) = π / 2 - ph := by
  have hder : HasDerivAt (fun ph ↦ (π / 2 - (π / 2 - ph) * cos ph - sin ph) / 2) _ ph :=
    (((((hasDerivAt_id' _).const_sub (π / 2)).fun_mul (hasDerivAt_id' _).cos).const_sub (π / 2)).fun_sub (hasDerivAt_id' _).sin).div_const 2
  rw [hder.deriv]
  grind

/-- The expression 2(zm − z) − (2ka/7)(zm^(7/2) − z^(7/2)) for half the squared slope, (dz/du)²/2, has the derivative −2 + ka·z^(5/2) with respect to z. This is the right-hand side of the scaled heat equation. -/
theorem deriv_half_squared_slope_eq_heat_balance (z zm ka : ℝ) (hz : 0 < z) (hzm : 0 < zm) (hka : 0 < ka) :
    deriv (fun z ↦ 2 * (zm - z) - 2 * ka / 7 * ((√zm) ^ 7 - (√z) ^ 7)) z = (-2) + ka * (√z) ^ 5 := by
  have hder : HasDerivAt (fun z ↦ 2 * (zm - z) - 2 * ka / 7 * ((√zm) ^ 7 - (√z) ^ 7)) _ z :=
    (((hasDerivAt_id' _).const_sub zm).const_mul 2).fun_sub (((((hasDerivAt_id' _).sqrt (by positivity)).fun_pow 7).const_sub ((√zm) ^ 7)).const_mul (2 * ka / 7))
  rw [hder.deriv]
  field_simp
  ring

end PhononCoolingOfHotElectronsIn
